import Mathlib

/-!
# Ion–neutral drag in a planar plasma: steps toward the sheath-edge corrections

A steady, symmetric, quasineutral plasma slab of half-width L has Boltzmann electrons at uniform temperature T_e (energy units) and pressureless ions of mass M. Ions are born at rest at ionisation frequency ν and lose momentum to a stationary gas at frequency ν_m; b = ν_m/ν measures friction. With Bohm speed u_B = √(T_e/M), w is the ion speed divided by u_B, ξ = νx/u_B the scaled distance from the centre, and N the density relative to the centre. The sheath edge is at w = 1.

The fluid equations give dξ/dw = (1 − w²)/(1 + (1 + b)w²), so ξ = (2 + b)·arctan(√(1 + b)·w)/(1 + b)^(3/2) − w/(1 + b). Without friction, N = 1/(1 + w²).

For ν ∝ exp(−E/T_e) with activation energy E, set t = T_e/E. At fixed gap and gas density, νL/u_B is proportional to exp(−1/t)/√t.
-/

open Real

namespace IonNeutralDragInAPlanar

/-- For w > 0, the integrand w(1 − w²)/(1 + w²)² of the first-order friction correction to the edge density, which is N·w·dξ/dw on the drag-free profile, equals 2w/(1 + w²)² − w/(1 + w²). -/
theorem edge_density_correction_integrand_decomposition (w : ℝ) (hw : 0 < w) :
    w * (1 - w ^ 2) / (1 + w ^ 2) ^ 2 = 2 * w / (1 + w ^ 2) ^ 2 - w / (1 + w ^ 2) := by
  field_simp
  ring

/-- For w > 0, the integrand w²(1 − w²)/(1 + w²)² of the first-order friction correction to the scaled half-width, which is the coefficient of −b in dξ/dw, equals −1 + 3/(1 + w²) − 2/(1 + w²)². -/
theorem half_width_correction_integrand_partial_fractions (w : ℝ) (hw : 0 < w) :
    w ^ 2 * (1 - w ^ 2) / (1 + w ^ 2) ^ 2 = (-1) + 3 / (1 + w ^ 2) - 2 / (1 + w ^ 2) ^ 2 := by
  field_simp
  ring

/-- At b = 0 and for w > 0, the closed-form expression for the scaled position ξ reduces to the drag-free profile 2 arctan w − w. -/
theorem scaled_position_at_zero_friction (w : ℝ) (hw : 0 < w) (hne : (√(1 + 0)) ^ 3 ≠ 0) :
    (2 + 0) / (√(1 + 0)) ^ 3 * arctan (√(1 + 0) * w) - w / (1 + 0) = 2 * arctan w - w := by
  ring

/-- For t = T_e/E > 0, the factor exp(−1/t)/√t, which carries the temperature dependence of νL/u_B, has logarithmic derivative 1/t − 1/2 with respect to ln t. -/
theorem ionisation_to_bohm_speed_ratio_log_derivative (t : ℝ) (ht : 0 < t) :
    t * deriv (fun t ↦ log (exp ((-1) / t) / √t)) t = 1 / t - 1 / 2 := by
  have hder : HasDerivAt (fun t ↦ log (exp ((-1) / t) / √t)) _ t :=
    (((hasDerivAt_const _ (-1)).fun_div (hasDerivAt_id' _) (by positivity)).exp.fun_div ((hasDerivAt_id' _).sqrt (by positivity)) (by positivity)).log (by positivity)
  rw [hder.deriv]
  field_simp
  rw [Real.sq_sqrt (by positivity)]
  ring

end IonNeutralDragInAPlanar
